import Mathlib

/-!
# Relative entropy and Petz recovery: the integrand for x ln x and photon loss in two rails

The quantum relative entropy D(ρ‖σ) can be written as an integral using x ln x = ∫₀^∞ [x/(1 + t) − 1 + t/(x + t)] dt. Here x is the ratio of an eigenvalue of ρ to an eigenvalue of σ, t is the integration variable, and log is the natural logarithm.

The last theorem concerns one photon shared between two optical modes (rails), with intensity transmissions e1 for rail 1 and e2 for rail 2. The rail-1 population is pp in the state ρ and ss in the reference state σ. The probabilities of losing the photon are taken as premises: lr = (1 − e1)·pp + (1 − e2)·(1 − pp) for ρ, and ls = (1 − e1)·ss + (1 − e2)·(1 − ss) for σ. The combination ss·lr − pp·ls enters the rail-1 population error of the Petz recovery map.
-/

open Real

namespace RelativeEntropyAndPetzRecoveryThe

/-- For x > 0 and t > 0, the derivative of x ln[(1 + t)/(x + t)] with respect to t is the integrand x/(1 + t) − 1 + t/(x + t). -/
theorem antiderivative_of_x_log_x_integrand (t x : ℝ) (ht : 0 < t) (hx : 0 < x) :
    deriv (fun t ↦ x * log ((1 + t) / (x + t))) t = x / (1 + t) - 1 + t / (x + t) := by
  have hder : HasDerivAt (fun t ↦ x * log ((1 + t) / (x + t))) _ t :=
    ((((hasDerivAt_id' _).const_add 1).fun_div ((hasDerivAt_id' _).const_add x) (by positivity)).log (by positivity)).const_mul x
  rw [hder.deriv]
  field_simp
  ring

/-- For x > 0 and t > 0, the integrand x/(1 + t) − 1 + t/(x + t) equals x(x − 1)/[(1 + t)(x + t)]. -/
theorem x_log_x_integrand_as_single_fraction (t x : ℝ) (ht : 0 < t) (hx : 0 < x) :
    x / (1 + t) - 1 + t / (x + t) = x * (x - 1) / ((1 + t) * (x + t)) := by
  field_simp
  ring

/-- The photon-loss probabilities lr and ls, each weighted by the rail-1 population of the other state, satisfy ss·lr − pp·ls = (1 − e2)(ss − pp). The right side is the loss probability of rail 2 times the difference of the rail-1 populations. -/
theorem population_weighted_difference_of_loss_probabilities (e1 e2 pp ss lr ls : ℝ) (he1 : 0 < e1) (he2 : 0 < e2) (hpp : 0 < pp) (hss : 0 < ss)
    (elr : lr = (1 - e1) * pp + (1 - e2) * (1 - pp))
    (els : ls = (1 - e1) * ss + (1 - e2) * (1 - ss)) :
    ss * lr - pp * ls = (1 - e2) * (ss - pp) := by
  subst els elr
  ring

end RelativeEntropyAndPetzRecoveryThe
